import Mathlib

/-!
# Electron continuity and pressure power in two discharge models

Two one-dimensional models describe an electron fluid in a radio-frequency discharge.

In the first, electrons move between walls at x = 0 and x = L. X = πx/L is the scaled position and th = ωt the phase at angular frequency ω. The density, in units of its mean n₀, is 1 + A1 cos X cos th + B1 cos 2X sin th. The flux, in units of n₀ωL/π, is A1 sin X sin th − (B1/2) sin 2X cos th. The wall theorems take A1 = 3/10 and B1 = 1/5.

In the second, z = x/ℓ is the distance from the midplane in units of the profile length ℓ, and Nz = 1/cosh² z is the electron density in units of its midplane value N₀. The flux Γ and the temperature T are uniform in space, so the velocity is u = Γ/(N₀ Nz). The pressure is p = N₀ Nz kB T, with kB the Boltzmann constant.
-/

open Real

namespace ElectronContinuityAndPressurePowerIn

/-- For positive amplitudes A1 and B1, the density and flux of the first model satisfy the continuity equation without sources or losses: the phase derivative of the density and the position derivative of the flux add up to zero. -/
theorem density_and_flux_satisfy_continuity (X th A1 B1 : ℝ) (hA1 : 0 < A1) (hB1 : 0 < B1) :
    deriv (fun th ↦ 1 + A1 * cos X * cos th + B1 * cos (2 * X) * sin th) th + deriv (fun X ↦ A1 * sin X * sin th - B1 / 2 * sin (2 * X) * cos th) X = 0 := by
  have hder1 : HasDerivAt (fun th ↦ 1 + A1 * cos X * cos th + B1 * cos (2 * X) * sin th) _ th :=
    (((hasDerivAt_id' _).cos.const_mul (A1 * cos X)).const_add 1).fun_add ((hasDerivAt_id' _).sin.const_mul (B1 * cos (2 * X)))
  have hder2 : HasDerivAt (fun X ↦ A1 * sin X * sin th - B1 / 2 * sin (2 * X) * cos th) _ X :=
    (((hasDerivAt_id' _).sin.const_mul A1).mul_const (sin th)).fun_sub ((((hasDerivAt_id' _).const_mul 2).sin.const_mul (B1 / 2)).mul_const (cos th))
  rw [hder1.deriv, hder2.deriv]
  ring

/-- At the wall X = 0, the electron flux of the first model is zero at every phase. -/
theorem flux_vanishes_at_left_wall (th : ℝ) :
    3 * sin 0 * sin th / 10 - sin (2 * 0) * cos th / 10 = 0 := by
  norm_num

/-- At the wall X = π, the electron flux of the first model is zero at every phase. -/
theorem flux_vanishes_at_right_wall (th : ℝ) :
    3 * sin π * sin th / 10 - sin (2 * π) * cos th / 10 = 0 := by
  norm_num

/-- In the second model, the compression power density −p ∂u/∂x, as a multiple of kB T Γ/ℓ, equals −2 tanh z. -/
theorem compression_power_density_eq_neg_two_tanh (z Nz : ℝ) (eNz : Nz = 1 / (cosh z) ^ 2) :
    (-Nz) * deriv (fun z ↦ 1 / (1 / (cosh z) ^ 2)) z = (-2) * tanh z := by
  subst eNz
  have hder : HasDerivAt (fun z ↦ 1 / (1 / (cosh z) ^ 2)) _ z :=
    (hasDerivAt_const _ 1).fun_div ((hasDerivAt_const _ 1).fun_div ((hasDerivAt_id' _).cosh.fun_pow 2) (by positivity)) (by positivity)
  rw [hder.deriv]
  simp only [Real.sinh_eq, Real.cosh_eq, Real.tanh_eq_sinh_div_cosh]
  field_simp
  ring

end ElectronContinuityAndPressurePowerIn
